import Mathlib

/-!
# Stability field of a thin silicon oxynitride layer

An amorphous layer of SiO₂ (S), Si₃N₄ (N) or Si₂N₂O (X), uniform in phase and fixed in composition, lies on an inert support. It exchanges oxygen and nitrogen, but no silicon, with a gas. The layers are compared at equal n, the moles of silicon per area.

gS, gN and gX are the bulk Gibbs energies per mole of silicon. sS, sN and sX are the excess free energies per area, summed over both faces and taken as independent of thickness and gas pressures. y is the chemical potential μ_N₂. The gas enters the boundaries through Y = (3/2)μ_O₂ − y, so μ_O₂ = 2(Y + y)/3. Yup and Ylo are the values of Y given by the formulas for the oxide–oxynitride and nitride–oxynitride boundaries. The layer potential is the free energy per area minus the contribution of the oxygen and nitrogen supplied by the gas. ΔGr = 4gX − gS − 3gN belongs to SiO₂ + Si₃N₄ = 2 Si₂N₂O.
-/

open Real

namespace StabilityFieldOfAThinSilicon

/-- The difference Yup − Ylo is the bulk term −2ΔGr minus a face term. The face term is 8/n times the difference between sX and the weighted mean (sS + 3sN)/4. -/
theorem boundary_separation_eq_bulk_term_plus_face_term (gS gN gX sS sN sX n Ylo Yup : ℝ) (hn : 0 < n)
    (eYlo : Ylo = 6 * (gX - gN) + 6 * (sX - sN) / n)
    (eYup : Yup = 2 * (gS - gX) + 2 * (sS - sX) / n) :
    Yup - Ylo = (-2) * (4 * gX - gS - 3 * gN) - 8 * (sX - (sS + 3 * sN) / 4) / n := by
  subst eYup eYlo
  ring

/-- If the excess free energy of the oxynitride layer equals the weighted mean (sS + 3sN)/4, the difference between the two boundary values of Y is the bulk value −2ΔGr. -/
theorem boundary_separation_eq_bulk_of_weighted_mean_face_energy (gS gN gX sS sN n : ℝ) (hn : 0 < n) :
    2 * (gS - gX) + 2 * (sS - (sS + 3 * sN) / 4) / n - (6 * (gX - gN) + 6 * ((sS + 3 * sN) / 4 - sN) / n) = (-2) * (4 * gX - gS - 3 * gN) := by
  ring

end StabilityFieldOfAThinSilicon
